import Mathlib

/-!
# Three-pulse ESEEM of an NV centre with one ¹³C neighbour: modulation depth and line amplitudes

An NV electron spin (S = 1) in a field B₀ along its axis z couples to one ¹³C nucleus through S_z(A I_z + B I_x); other hyperfine terms are dropped. Energies are angular frequencies, and w = −γₙB₀, with γₙ the nuclear gyromagnetic ratio. For electron spin projection m, the nuclear quantisation axis lies along (mB, 0, w + mA). The symbols m1 and m2 stand for two projections, treated as real numbers. The modulation depth is the squared sine of the angle between their axes.

The sequence π/2 – t – π/2 – y – π/2 – t – echo has delay t and storage time y. Ideal pulses, phase cycling, averaging over detunings, an initially unpolarised nucleus and no relaxation are assumed. Vs is the normalised echo signal, whose formula is taken as a hypothesis, and q is the modulation depth. The nuclear frequencies in Vs are set to ω_α = 2 and ω_β = 3.
-/

open Real

namespace ThreePulseEseemOfAnNv

/-- For positive m1, m2, A, B and w, one minus the squared cosine of the angle between the nuclear field vectors (m1·B, 0, w + m1·A) and (m2·B, 0, w + m2·A) equals ((m2 − m1)·B·w)² divided by the product of their squared lengths. -/
theorem modulation_depth_from_quantisation_axes (m1 m2 A B w : ℝ) (hm1 : 0 < m1) (hm2 : 0 < m2) (hA : 0 < A) (hB : 0 < B) (hw : 0 < w) :
    1 - (m1 * m2 * B ^ 2 + (w + m1 * A) * (w + m2 * A)) ^ 2 / (((w + m1 * A) ^ 2 + m1 ^ 2 * B ^ 2) * ((w + m2 * A) ^ 2 + m2 ^ 2 * B ^ 2)) = ((m2 - m1) * B * w) ^ 2 / (((w + m1 * A) ^ 2 + m1 ^ 2 * B ^ 2) * ((w + m2 * A) ^ 2 + m2 ^ 2 * B ^ 2)) := by
  field_simp
  ring

/-- For nuclear frequencies 2 and 3 and positive q, t and y, the three-pulse echo formula expands into a part independent of the storage time y plus terms in cos(2(y + t)) and cos(3(y + t)). Their amplitudes are (q/4)(1 − cos 3t) and (q/4)(1 − cos 2t) respectively, each set by the other frequency through the delay t. -/
theorem echo_signal_splits_into_two_lines_at_frequencies_two_and_three (q t y Vs : ℝ) (hq : 0 < q) (ht : 0 < t) (hy : 0 < y)
    (eVs : Vs = 1 - q / 4 * ((1 - cos (3 * t)) * (1 - cos (2 * (y + t))) + (1 - cos (2 * t)) * (1 - cos (3 * (y + t))))) :
    Vs = 1 - q / 4 * (1 - cos (3 * t)) - q / 4 * (1 - cos (2 * t)) + q / 4 * (1 - cos (3 * t)) * cos (2 * (y + t)) + q / 4 * (1 - cos (2 * t)) * cos (3 * (y + t)) := by
  subst eVs
  ring

end ThreePulseEseemOfAnNv
